import Mathlib

/-!
# Rate constant for phonon-assisted hopping between two localised vibrational modes

Two localised vibrational modes with angular frequencies a1 and a1 + O exchange energy by absorbing or emitting a longitudinal phonon of angular frequency O. The medium has volume Vol, density rr and sound speed vv; hb is the reduced Planck constant. The coupling is g·hb·√(a1·(a1 + O))·e·(b₁ + b₁†)(b₂ + b₂†), with g dimensionless, e the volume strain, and b₁, b₂ the lowering operators of the two localised modes. One phonon mode has squared strain amplitude (O/vv)²·hb/(2·rr·Vol·O). The number of phonon modes up to O is Vol·(4π/3)·(O/vv)³/(2π)³, and dens is its derivative with respect to O, divided by hb: the density of modes in energy. The rate constant, without occupation factors, is taken from Fermi's golden rule.
-/

open Real

namespace RateConstantForPhononAssistedHopping

/-- The density of longitudinal phonon modes in energy, obtained by differentiating the mode count, is Vol·O²/(2π²·vv³·hb). -/
theorem phonon_mode_density_in_energy (hb vv Vol O dens : ℝ) (hhb : 0 < hb) (hvv : 0 < vv) (hVol : 0 < Vol) (hO : 0 < O)
    (edens : dens = deriv (fun O ↦ Vol * (4 * π / 3) * (O / vv) ^ 3 / (2 * π) ^ 3) O / hb) :
    dens = Vol * O ^ 2 / (2 * π ^ 2 * vv ^ 3 * hb) := by
  subst edens
  have hder : HasDerivAt (fun O ↦ Vol * (4 * π / 3) * (O / vv) ^ 3 / (2 * π) ^ 3) _ O :=
    ((((hasDerivAt_id' _).div_const vv).fun_pow 3).const_mul (Vol * (4 * π / 3))).div_const ((2 * π) ^ 3)
  rw [hder.deriv]
  grind

/-- The golden-rule product of 2π/hb, the squared coupling strength, the squared strain amplitude of one phonon mode and the density of modes equals g²·hb·a1·(a1 + O)·O³/(2π·rr·vv⁵). The volume Vol cancels. -/
theorem golden_rule_hop_rate_constant (g hb vv rr Vol O a1 dens : ℝ) (hg : 0 < g) (hhb : 0 < hb) (hvv : 0 < vv) (hrr : 0 < rr)
    (hVol : 0 < Vol) (hO : 0 < O) (ha1 : 0 < a1)
    (edens : dens = deriv (fun O ↦ Vol * (4 * π / 3) * (O / vv) ^ 3 / (2 * π) ^ 3) O / hb) :
    2 * π / hb * g ^ 2 * hb ^ 2 * a1 * (a1 + O) * (O / vv) ^ 2 * hb / (2 * rr * Vol * O) * dens = g ^ 2 * hb * a1 * (a1 + O) * O ^ 3 / (2 * π * rr * vv ^ 5) := by
  subst edens
  have hder : HasDerivAt (fun O ↦ Vol * (4 * π / 3) * (O / vv) ^ 3 / (2 * π) ^ 3) _ O :=
    ((((hasDerivAt_id' _).div_const vv).fun_pow 3).const_mul (Vol * (4 * π / 3))).div_const ((2 * π) ^ 3)
  rw [hder.deriv]
  grind

end RateConstantForPhononAssistedHopping
